import Mathlib

/-!
# Self-boosting of an isolated channel in a string of memory cells

A string of n memory cells shares one conducting channel, which is isolated after precharge. Then the gates of n − 1 pass cells rise by gp and the gate of the one program cell rises by gg, both in volts. The body potential is fixed. The charge relation is linear, all cells have the same capacitances, and the total mobile electron charge in the channel is conserved. kx is the channel-to-body capacitance divided by the gate-to-channel capacitance of a cell. f is the resulting rise of the channel potential from its value at isolation. The overdrive of a cell is the magnitude of the mobile electron charge under its gate divided by its gate-to-channel capacitance; for a pass cell it changes by gp − (1 + kx)·f.
-/

open Real

namespace SelfBoostingOfAnIsolatedChannel

/-- The overdrive of a pass cell changes by −(gg − gp)/n between isolation and the end of the gate rises. -/
theorem pass_cell_overdrive_change (gp gg n kx f : ℝ) (hgp : 0 < gp) (hgg : 0 < gg) (hn : 0 < n) (hkx : 0 < kx)
    (ef : f = ((n - 1) * gp + gg) / (n * (1 + kx))) :
    gp - (1 + kx) * f = (-(gg - gp)) / n := by
  subst ef
  field_simp
  ring

/-- Doubling the number of cells from n to 2n, with the same gate rises gp and gg, changes the channel rise by −(gg − gp)/(2n(1 + kx)). -/
theorem channel_rise_change_on_doubling_cell_number (gp gg n kx f : ℝ) (hgp : 0 < gp) (hgg : 0 < gg) (hn : 0 < n) (hkx : 0 < kx)
    (ef : f = ((n - 1) * gp + gg) / (n * (1 + kx))) :
    ((2 * n - 1) * gp + gg) / (2 * n * (1 + kx)) - f = (-(gg - gp)) / (2 * n * (1 + kx)) := by
  subst ef
  field_simp
  ring

/-- The derivative of the channel rise with respect to the pass gate rise gp is (n − 1)/(n(1 + kx)). -/
theorem deriv_channel_rise_wrt_pass_gate_rise (gp gg n kx : ℝ) (hgp : 0 < gp) (hgg : 0 < gg) (hn : 0 < n) (hkx : 0 < kx) :
    deriv (fun gp ↦ ((n - 1) * gp + gg) / (n * (1 + kx))) gp = (n - 1) / (n * (1 + kx)) := by
  have hder : HasDerivAt (fun gp ↦ ((n - 1) * gp + gg) / (n * (1 + kx))) _ gp :=
    (((hasDerivAt_id' _).const_mul (n - 1)).add_const gg).div_const (n * (1 + kx))
  rw [hder.deriv]
  ring

end SelfBoostingOfAnIsolatedChannel
